import Mathlib

/-!
# Back-bond oxidation on Si(111)-H: identities for the site populations

On Si(111)-H, each surface Si atom carries one H atom and has three back bonds, each able to take up one O atom. Pₙ is the fraction of sites with n oxidized back bonds; R₁ = P₁²/(P₀P₂) and R₂ = P₂²/(P₁P₃).

If the bonds oxidize independently with equal probability p, Pₙ is the coefficient of zⁿ in (1 − p + pz)³, where z is an auxiliary variable. b1 is this polynomial's derivative with respect to z at z = 0, which is P₁.

For independent bonds with individual probabilities pᵢ, r1, r2 and r3 are the odds pᵢ/(1 − pᵢ), and R₁ = (r1 + r2 + r3)²/(r1·r2 + r2·r3 + r3·r1).

Finally, r is defined by P₁ = 3rP₀. If R₁ = R₂ = 3, then P₂ = 3r²P₀ and P₃ = r³P₀.
-/

open Real

namespace BackBondOxidationOnSiH

/-- The derivative of (1 − p + pz)³ with respect to z at z = 0, the fraction of sites with exactly one oxidized back bond, equals 3p(1 − p)². -/
theorem singly_oxidized_fraction_from_generating_polynomial (p b1 : ℝ) (hp : 0 < p) (eb1 : b1 = deriv (fun z ↦ (1 - p + p * z) ^ 3) 0) :
    b1 = 3 * p * (1 - p) ^ 2 := by
  subst eb1
  have hder : HasDerivAt (fun z ↦ (1 - p + p * z) ^ 3) _ 0 :=
    (((hasDerivAt_id' _).const_mul p).const_add (1 - p)).fun_pow 3
  rw [hder.deriv]
  ring

/-- For three back bonds with odds r1, r2 and r3, the squared sum of the odds (the numerator of R₁) minus three times the sum of their pairwise products (its denominator) equals half the sum of their squared pairwise differences. -/
theorem odds_sum_squared_minus_three_pair_products_eq_half_squared_differences (r1 r2 r3 : ℝ) (hr1 : 0 < r1) (hr2 : 0 < r2) (hr3 : 0 < r3) :
    (r1 + r2 + r3) ^ 2 - 3 * (r1 * r2 + r2 * r3 + r3 * r1) = ((r1 - r2) ^ 2 + (r2 - r3) ^ 2 + (r3 - r1) ^ 2) / 2 := by
  ring

/-- The terms 1, 3r, 3r² and r³, which are the relative populations Pₙ/P₀ when both ratios equal 3, add up to (1 + r)³. -/
theorem relative_populations_sum_to_cube (r : ℝ) (hr : 0 < r) :
    1 + 3 * r + 3 * r ^ 2 + r ^ 3 = (1 + r) ^ 3 := by
  ring

end BackBondOxidationOnSiH
